import Mathlib

/-!
# Amplitude slopes and scale lengths in rectangular gate-all-around and tri-gate bodies

An undoped rectangular transistor body of width Ws, thickness Hs and length L has uniform isotropic permittivity, no mobile charge and a gate insulator of zero thickness. All four side faces are gated (gate-all-around), or the bottom face instead has zero normal field (tri-gate). The potential relative to the gate obeys Laplace's equation. Its slowest mode decays over the scale length λ, with 1/λ² = (π/Ws)² + (π/Hs)² for gate-all-around; for tri-gate, 2·Hs replaces Hs.

In the one-mode model, both end faces carry this mode's transverse shape, with amplitude Ua > 0 at the source and Ub > 0 at the drain. With x the distance from the source, s = x/λ and ell = L/λ, the amplitude along the channel is a = (Ua·sinh(ell − s) + Ub·sinh s)/sinh ell. Derivatives are taken with respect to s, so they equal λ·da/dx.
-/

open Real

namespace AmplitudeSlopesAndScaleLengthsIn

/-- At the source end, s = 0, the derivative of the one-mode amplitude with respect to s is (Ub − Ua·cosh ell)/sinh ell. -/
theorem amplitude_slope_at_source (ell Ua Ub : ℝ) (hell : 0 < ell) (hUa : 0 < Ua) (hUb : 0 < Ub) :
    deriv (fun s ↦ (Ua * sinh (ell - s) + Ub * sinh s) / sinh ell) 0 = (Ub - Ua * cosh ell) / sinh ell := by
  have hder : HasDerivAt (fun s ↦ (Ua * sinh (ell - s) + Ub * sinh s) / sinh ell) _ 0 :=
    ((((hasDerivAt_id' _).const_sub ell).sinh.const_mul Ua).fun_add ((hasDerivAt_id' _).sinh.const_mul Ub)).div_const (sinh ell)
  rw [hder.deriv]
  simp
  ring

/-- At the drain end, s = ell, the derivative of the one-mode amplitude with respect to s is (Ub·cosh ell − Ua)/sinh ell. -/
theorem amplitude_slope_at_drain (ell Ua Ub : ℝ) (hell : 0 < ell) (hUa : 0 < Ua) (hUb : 0 < Ub) :
    deriv (fun s ↦ (Ua * sinh (ell - s) + Ub * sinh s) / sinh ell) ell = (Ub * cosh ell - Ua) / sinh ell := by
  have hder : HasDerivAt (fun s ↦ (Ua * sinh (ell - s) + Ub * sinh s) / sinh ell) _ ell :=
    ((((hasDerivAt_id' _).const_sub ell).sinh.const_mul Ua).fun_add ((hasDerivAt_id' _).sinh.const_mul Ub)).div_const (sinh ell)
  rw [hder.deriv]
  simp
  ring

/-- The gate-all-around expression for 1/λ² divided by the tri-gate one, at the same width and thickness, equals 4(Ws² + Hs²)/(Ws² + 4·Hs²). This quotient is the squared ratio of the tri-gate scale length to the gate-all-around scale length. -/
theorem squared_scale_length_ratio_trigate_to_gate_all_around (Ws Hs : ℝ) (hWs : 0 < Ws) (hHs : 0 < Hs) :
    ((π / Ws) ^ 2 + (π / Hs) ^ 2) / ((π / Ws) ^ 2 + (π / (2 * Hs)) ^ 2) = 4 * (Ws ^ 2 + Hs ^ 2) / (Ws ^ 2 + 4 * Hs ^ 2) := by
  field_simp
  ring

end AmplitudeSlopesAndScaleLengthsIn
